import Mathlib

/-!
# Bending of a substrate by a stressed film: biaxial modulus and substrate strains

A thin, bonded film with equal biaxial stress bends a linearly elastic substrate; slopes and deflection are small. The coordinates x, y lie in the substrate's midplane; z points towards the film. The in-plane strain is e0 − kk·z (e0: midplane strain; kk: curvature, positive when concave from the film side). The substrate has thickness tt, biaxial modulus MM and stiffness constants a13 = C₁₃, a33 = C₃₃; with free faces, its strain along z is −2·a13/a33 times the in-plane strain. The film is a sheet at z = tt/2 carrying force per unit width ff (stress times film thickness), here tensile. Zero net force and moment give midplane strain eS = −ff/(MM·tt) and curvature kS = 6·ff/(MM·tt²), taken as hypotheses. For an isotropic plate, Ey is Young's modulus, nu Poisson's ratio, i11 = C₁₁ and i12 = C₁₂.
-/

open Real

namespace BendingOfASubstrateByA

/-- When C₁₁ and C₁₂ take their isotropic values in terms of a positive Young's modulus Ey and a positive Poisson's ratio nu, the biaxial modulus C₁₁ + C₁₂ − 2C₁₂²/C₁₁ equals Ey/(1 − nu). -/
theorem isotropic_biaxial_modulus (Ey nu i11 i12 : ℝ) (hEy : 0 < Ey) (hnu : 0 < nu) (hne : (1 + nu) * (1 - 2 * nu) ≠ 0)
    (hne1 : i11 ≠ 0) (hne2 : 1 - nu ≠ 0)
    (ei11 : i11 = Ey * (1 - nu) / ((1 + nu) * (1 - 2 * nu)))
    (ei12 : i12 = Ey * nu / ((1 + nu) * (1 - 2 * nu))) :
    i11 + i12 - 2 * i12 ^ 2 / i11 = Ey / (1 - nu) := by
  subst ei12 ei11
  grind

/-- For positive x, y, kk and e0, the z-derivative of the in-plane displacement x·(e0 − kk·z) is minus the x-derivative of the deflection kk·(x² + y²)/2, so these two terms of the xz shear strain cancel. -/
theorem xz_shear_terms_cancel (x y kk e0 z : ℝ) (hx : 0 < x) (hy : 0 < y) (hkk : 0 < kk) (he0 : 0 < e0) :
    deriv (fun z ↦ x * (e0 - kk * z)) z = -deriv (fun x ↦ kk * (x ^ 2 + y ^ 2) / 2) x := by
  have hder1 : HasDerivAt (fun z ↦ x * (e0 - kk * z)) _ z :=
    (((hasDerivAt_id' _).const_mul kk).const_sub e0).const_mul x
  have hder2 : HasDerivAt (fun x ↦ kk * (x ^ 2 + y ^ 2) / 2) _ x :=
    ((((hasDerivAt_id' _).fun_pow 2).add_const (y ^ 2)).const_mul kk).div_const 2
  rw [hder1.deriv, hder2.deriv]
  ring

/-- The height eS/kS, at which the in-plane strain eS − kS·z vanishes, equals −tt/6. -/
theorem zero_strain_plane_one_sixth_thickness_below_midplane (ff MM tt eS kS : ℝ) (hff : 0 < ff) (hMM : 0 < MM) (htt : 0 < tt)
    (eeS : eS = (-ff) / (MM * tt)) (ekS : kS = 6 * ff / (MM * tt ^ 2)) :
    eS / kS = (-tt) / 6 := by
  subst ekS eeS
  field_simp

/-- At the top of the substrate, z = tt/2, the in-plane strain eS − kS·tt/2 equals −(2/3)·kS·tt. -/
theorem in_plane_strain_at_substrate_top (ff MM tt eS kS : ℝ) (hff : 0 < ff) (hMM : 0 < MM) (htt : 0 < tt)
    (eeS : eS = (-ff) / (MM * tt)) (ekS : kS = 6 * ff / (MM * tt ^ 2)) :
    eS - kS * tt / 2 = (-2) * kS * tt / 3 := by
  subst ekS eeS
  field_simp
  ring

/-- For positive C₁₃ and C₃₃, the strain along z at the top of the substrate, −2C₁₃/C₃₃ times the in-plane strain there, equals 4C₁₃·kS·tt/(3C₃₃). -/
theorem normal_strain_at_substrate_top (ff MM tt a13 a33 eS kS : ℝ) (hff : 0 < ff) (hMM : 0 < MM) (htt : 0 < tt)
    (ha13 : 0 < a13) (ha33 : 0 < a33) (eeS : eS = (-ff) / (MM * tt))
    (ekS : kS = 6 * ff / (MM * tt ^ 2)) :
    (-2) * a13 / a33 * (eS - kS * tt / 2) = 4 * a13 * kS * tt / (3 * a33) := by
  subst ekS eeS
  field_simp
  ring

end BendingOfASubstrateByA
